import Mathlib

/-!
# Capacitance ratio and rejection floor of an acoustic ladder filter

An acoustic ladder filter uses lossless Butterworth–Van Dyke resonators. A half-section is a series resonator (impedance Z, static capacitance C₀ₛ, resonance f₀, antiresonance (1+d)f₀) followed by a shunt resonator (admittance Y, static capacitance C₀ₚ, resonance (1−d)f₀, antiresonance f₀), where d is the relative pole-zero spacing, 0<d<1. A half-section joined to its mirror image forms a T section, with two shunt resonators in parallel at its centre. The filter cascades two T sections, eight resonators in all, so its chain matrix has diagonal elements 1+8p+8p², with p=ZY.

In the theorems, x=f/f₀ is the normalized frequency, r=C₀ₚ/C₀ₛ is the static capacitance ratio of the individual resonators, and gsym is the frequency factor in p=r·gsym. Its expression (1−x²)²/[((1+d)²−x²)((1−d)²−x²)] is taken as a premise. The transmission notches lie at x=1±d. For x<1−d or x>1+d, the insertion loss exceeds the floor 20 log₁₀(1+8r+8r²) dB.
-/

open Real

namespace CapacitanceRatioAndRejectionFloorOf

/-- For positive x and d, at any frequency other than the notches, the frequency factor satisfies gsym − 1 = d²(2x² + 2 − d²)/[((1 + d)² − x²)((1 − d)² − x²)]. -/
theorem frequency_factor_minus_one_as_single_fraction (x d gsym : ℝ) (hx : 0 < x) (hd : 0 < d)
    (hne : ((1 + d) ^ 2 - x ^ 2) * ((1 - d) ^ 2 - x ^ 2) ≠ 0)
    (egsym : gsym = (1 - x ^ 2) ^ 2 / (((1 + d) ^ 2 - x ^ 2) * ((1 - d) ^ 2 - x ^ 2))) :
    gsym - 1 = d ^ 2 * (2 * x ^ 2 + 2 - d ^ 2) / (((1 + d) ^ 2 - x ^ 2) * ((1 - d) ^ 2 - x ^ 2)) := by
  subst egsym
  grind

/-- For a positive capacitance ratio r, the argument 1 + 8r + 8r² of the logarithm in the insertion loss floor equals 2(1 + 2r)² − 1. -/
theorem loss_floor_argument_as_completed_square (r : ℝ) (hr : 0 < r) :
    1 + 8 * r + 8 * r ^ 2 = 2 * (1 + 2 * r) ^ 2 - 1 := by
  ring

end CapacitanceRatioAndRejectionFloorOf
